import Mathlib

/-!
# Pressure response of a pumped chamber to a flow step

A chamber of volume Vs holds an ideal gas at uniform pressure and uniform, constant temperature. It is pumped at the constant effective pumping speed Ss. At time t = 0 the pressure is Ps, and from then on gas enters with the constant throughput Qs (pressure × volume per time, at chamber temperature). Reactions and surfaces neither add nor remove molecules, so the pressure P obeys the balance Vs·dP/dt = Qs − Ss·P. Pt is the value at time t of the pressure response Qs/Ss + (Ps − Qs/Ss)·exp(−Ss·t/Vs). For a well-mixed chamber, pnew = (Qs/Ss)·(1 − exp(−Ss·t/Vs)) is the partial pressure at time t of the new gas, which entered after t = 0, and Ps·exp(−Ss·t/Vs) is that of the old gas, present at t = 0. Vs, Ss, Qs and Ps are positive.
-/

open Real

namespace PressureResponseOfAPumpedChamber

/-- At every time t > 0 the pressure response satisfies the balance: the volume times its time derivative equals the inflow Qs minus the pumped throughput Ss·Pt. -/
theorem pressure_response_satisfies_balance (t Vs Ss Qs Ps Pt : ℝ) (ht : 0 < t) (hVs : 0 < Vs) (hSs : 0 < Ss) (hQs : 0 < Qs)
    (hPs : 0 < Ps) (ePt : Pt = Qs / Ss + (Ps - Qs / Ss) * exp ((-Ss) * t / Vs)) :
    Vs * deriv (fun t ↦ Qs / Ss + (Ps - Qs / Ss) * exp ((-Ss) * t / Vs)) t = Qs - Ss * Pt := by
  subst ePt
  have hder : HasDerivAt (fun t ↦ Qs / Ss + (Ps - Qs / Ss) * exp ((-Ss) * t / Vs)) _ t :=
    ((((hasDerivAt_id' _).const_mul (-Ss)).div_const Vs).exp.const_mul (Ps - Qs / Ss)).const_add (Qs / Ss)
  rw [hder.deriv]
  field_simp
  ring

/-- At t = 0 the pressure response equals the initial pressure Ps. -/
theorem pressure_response_starts_at_initial_pressure (Vs Ss Qs Ps : ℝ) (hVs : 0 < Vs) (hSs : 0 < Ss) (hQs : 0 < Qs) (hPs : 0 < Ps) :
    Qs / Ss + (Ps - Qs / Ss) * exp ((-Ss) * 0 / Vs) = Ps := by
  norm_num

/-- At every time t > 0 the partial pressure of the new gas, pnew = (Qs/Ss)·(1 − exp(−Ss·t/Vs)), satisfies the balance with the whole throughput as its supply: Vs·d(pnew)/dt = Qs − Ss·pnew. -/
theorem new_gas_pressure_satisfies_balance (t Vs Ss Qs pnew : ℝ) (ht : 0 < t) (hVs : 0 < Vs) (hSs : 0 < Ss) (hQs : 0 < Qs)
    (epnew : pnew = Qs / Ss * (1 - exp ((-Ss) * t / Vs))) :
    Vs * deriv (fun t ↦ Qs / Ss * (1 - exp ((-Ss) * t / Vs))) t = Qs - Ss * pnew := by
  subst epnew
  have hder : HasDerivAt (fun t ↦ Qs / Ss * (1 - exp ((-Ss) * t / Vs))) _ t :=
    ((((hasDerivAt_id' _).const_mul (-Ss)).div_const Vs).exp.const_sub 1).const_mul (Qs / Ss)
  rw [hder.deriv]
  field_simp
  ring

/-- At every time t > 0 the partial pressures Ps·exp(−Ss·t/Vs) of the old gas and pnew of the new gas add up to the total pressure Pt. -/
theorem old_and_new_gas_pressures_sum_to_total (t Vs Ss Qs Ps Pt pnew : ℝ) (ht : 0 < t) (hVs : 0 < Vs) (hSs : 0 < Ss) (hQs : 0 < Qs)
    (hPs : 0 < Ps) (ePt : Pt = Qs / Ss + (Ps - Qs / Ss) * exp ((-Ss) * t / Vs))
    (epnew : pnew = Qs / Ss * (1 - exp ((-Ss) * t / Vs))) :
    Ps * exp ((-Ss) * t / Vs) + pnew = Pt := by
  subst epnew ePt
  ring

end PressureResponseOfAPumpedChamber
